import Mathlib

/-!
# Hole capture by a small recombining sphere and saturation of induced-current contrast

A small recombining sphere in a semiconductor lowers the beam-induced current collected by a junction. Near it, the excess hole density n obeys Laplace's equation, with DD·∂n/∂r = SS·n at r = aa. Here aa is the sphere's radius, r the distance from its centre, DD the hole diffusion coefficient, SS the surface recombination velocity, and s = SS·aa/DD; all are positive.

Relative to its far value, the spherically symmetric density is 1−bs/r, with capture length bs = aa·s/(1+s). The capture coefficient, inward flow per unit far density, is 4π·DD·bs. The dipole part of the undisturbed density is r·mu, where mu is that density's gradient at the centre, projected on the radial direction.

At fixed radius, the leading current loss and the contrast (relative loss) are proportional to s/(1+s). The dipole contribution to the loss carries the factor (s−1)/(s+2).
-/

open Real

namespace HoleCaptureByASmallRecombining

/-- The relative density 1 − bs/r, with bs = aa·s/(1 + s), satisfies the recombination condition at r = aa: DD times its radial derivative equals SS times its value. -/
theorem radial_profile_satisfies_surface_condition (aa DD SS : ℝ) (haa : 0 < aa) (hDD : 0 < DD) (hSS : 0 < SS) :
    DD * deriv (fun r ↦ 1 - aa * (SS * aa / DD) / (1 + SS * aa / DD) / r) aa = SS * (1 - aa * (SS * aa / DD) / (1 + SS * aa / DD) / aa) := by
  have hder : HasDerivAt (fun r ↦ 1 - aa * (SS * aa / DD) / (1 + SS * aa / DD) / r) _ aa :=
    ((hasDerivAt_const _ (aa * (SS * aa / DD) / (1 + SS * aa / DD))).fun_div (hasDerivAt_id' _) (by positivity)).const_sub 1
  rw [hder.deriv]
  field_simp
  ring

/-- At the surface of the sphere, the relative density 1 − bs/r equals 1/(1 + s), where s = SS·aa/DD. -/
theorem relative_density_at_surface (aa DD SS : ℝ) (haa : 0 < aa) (hDD : 0 < DD) (hSS : 0 < SS) :
    1 - aa * (SS * aa / DD) / (1 + SS * aa / DD) / aa = 1 / (1 + SS * aa / DD) := by
  field_simp
  ring

/-- For the relative density 1 − bs/r, the inward diffusive flow through the surface, 4π·aa²·DD times the radial derivative at r = aa, equals 4π·aa²·SS/(1 + SS·aa/DD). -/
theorem capture_coefficient_from_inward_flow (aa DD SS : ℝ) (haa : 0 < aa) (hDD : 0 < DD) (hSS : 0 < SS) :
    4 * π * aa ^ 2 * DD * deriv (fun r ↦ 1 - aa * (SS * aa / DD) / (1 + SS * aa / DD) / r) aa = 4 * π * aa ^ 2 * SS / (1 + SS * aa / DD) := by
  have hder : HasDerivAt (fun r ↦ 1 - aa * (SS * aa / DD) / (1 + SS * aa / DD) / r) _ aa :=
    ((hasDerivAt_const _ (aa * (SS * aa / DD) / (1 + SS * aa / DD))).fun_div (hasDerivAt_id' _) (by positivity)).const_sub 1
  rw [hder.deriv]
  field_simp
  ring

/-- The reciprocal of the capture coefficient 4π·DD·bs is the sum of a surface recombination term, 1/(4π·aa²·SS), and a diffusion term, 1/(4π·DD·aa). -/
theorem reciprocal_capture_coefficient_eq_surface_add_diffusion (aa DD SS bs : ℝ) (haa : 0 < aa) (hDD : 0 < DD) (hSS : 0 < SS)
    (ebs : bs = aa * (SS * aa / DD) / (1 + SS * aa / DD)) :
    1 / (4 * π * DD * bs) = 1 / (4 * π * aa ^ 2 * SS) + 1 / (4 * π * DD * aa) := by
  subst ebs
  field_simp

/-- The dipole part of the density, n = r·mu + β·aa³·mu/r² with β = (1 − s)/(2 + s), satisfies the recombination condition in the form aa·∂n/∂r = s·n at r = aa. -/
theorem dipole_profile_satisfies_surface_condition (s aa mu : ℝ) (hs : 0 < s) (haa : 0 < aa) :
    aa * deriv (fun r ↦ r * mu + (1 - s) / (2 + s) * aa ^ 3 * mu / r ^ 2) aa = s * (aa * mu + (1 - s) / (2 + s) * aa ^ 3 * mu / aa ^ 2) := by
  have hder : HasDerivAt (fun r ↦ r * mu + (1 - s) / (2 + s) * aa ^ 3 * mu / r ^ 2) _ aa :=
    ((hasDerivAt_id' _).mul_const mu).fun_add ((hasDerivAt_const _ ((1 - s) / (2 + s) * aa ^ 3 * mu)).fun_div ((hasDerivAt_id' _).fun_pow 2) (by positivity))
  rw [hder.deriv]
  field_simp
  ring

/-- The factor (s − 1)/(s + 2) of the dipole contribution to the loss, divided by the saturation factor s/(1 + s) of the leading term, equals (s² − 1)/(s·(s + 2)). -/
theorem ratio_of_dipole_factor_to_saturation_factor (s : ℝ) (hs : 0 < s) :
    (s - 1) / (s + 2) / (s / (1 + s)) = (s ^ 2 - 1) / (s * (s + 2)) := by
  field_simp
  ring

/-- The saturation factor s/(1 + s) of the contrast has logarithmic slope 1/(1 + s), this slope being s times its derivative with respect to s, divided by its value. -/
theorem logarithmic_slope_of_saturation_factor (s : ℝ) (hs : 0 < s) :
    s * deriv (fun s ↦ s / (1 + s)) s / (s / (1 + s)) = 1 / (1 + s) := by
  have hder : HasDerivAt (fun s ↦ s / (1 + s)) _ s :=
    (hasDerivAt_id' _).fun_div ((hasDerivAt_id' _).const_add 1) (by positivity)
  rw [hder.deriv]
  field_simp
  ring

end HoleCaptureByASmallRecombining
